import Mathlib

/-!
# Calibrating the ion–neutral series law for the etch rate from two measurements

Silicon is etched by Cl atoms (flux Jₙ) and Ar⁺ ions (flux Jᵢ). The etch rate E is assumed to obey 1/E = aa/Jᵢ + bb/Jₙ, with positive constants aa, bb calibrated from two rate readings at known fluxes. For measurements 1 and 2, x1, x2 are 1/Jᵢ; y1, y2 are 1/Jₙ; R1, R2 are the true 1/E; and k1, k2 (also called c1, c2) are the ion-limited fractions E·aa/Jᵢ.

The variables u and v are ln(estimate/true value) for aa and bb respectively. For small, independent, normal logarithmic reading errors of zero mean and standard deviation e, their joint density is, to leading order, proportional to exp(−Q/(2e²)). Here Q = AA·u²+2·BB·u·v+CC·v², with AA = c1²+c2², BB = c1(1−c1)+c2(1−c2) and CC = (1−c1)²+(1−c2)².

In another error model, a reading has relative error ε = ±w, which multiplies 1/E by 1−η, where η = ε/(1+ε).
-/

open Real

namespace CalibratingTheIonNeutralSeriesLaw

/-- The determinant x1·y2 − x2·y1 of the two calibration equations equals the difference k1 − k2 of the ion-limited fractions times R1·R2/(aa·bb). -/
theorem calibration_determinant_eq_scaled_fraction_difference (aa bb x1 x2 y1 y2 R1 R2 k1 k2 : ℝ) (haa : 0 < aa) (hbb : 0 < bb) (hx1 : 0 < x1)
    (hx2 : 0 < x2) (hy1 : 0 < y1) (hy2 : 0 < y2) (eR1 : R1 = aa * x1 + bb * y1)
    (eR2 : R2 = aa * x2 + bb * y2) (ek1 : k1 = aa * x1 / R1) (ek2 : k2 = aa * x2 / R2) :
    x1 * y2 - x2 * y1 = R1 * R2 * (k1 - k2) / (aa * bb) := by
  subst ek2 ek1 eR2 eR1
  field_simp
  ring

/-- For CC ≠ 0, completing the square in v writes the quadratic form Q of the logarithmic errors as CC·(v + BB·u/CC)² + (c1 − c2)²·u²/CC. -/
theorem error_quadratic_form_completed_square_in_v (c1 c2 u v AA BB CC : ℝ) (hc1 : 0 < c1) (hc2 : 0 < c2) (hne : CC ≠ 0)
    (eAA : AA = c1 ^ 2 + c2 ^ 2) (eBB : BB = c1 * (1 - c1) + c2 * (1 - c2))
    (eCC : CC = (1 - c1) ^ 2 + (1 - c2) ^ 2) :
    AA * u ^ 2 + 2 * BB * u * v + CC * v ^ 2 = CC * (v + BB * u / CC) ^ 2 + (c1 - c2) ^ 2 * u ^ 2 / CC := by
  subst eCC eBB eAA
  field_simp
  ring

/-- The coefficients AA, 2·BB and CC of the quadratic form Q add up to 2 for any positive ion-limited fractions c1 and c2. -/
theorem error_quadratic_form_coefficients_sum_to_two (c1 c2 AA BB CC : ℝ) (hc1 : 0 < c1) (hc2 : 0 < c2) (eAA : AA = c1 ^ 2 + c2 ^ 2)
    (eBB : BB = c1 * (1 - c1) + c2 * (1 - c2)) (eCC : CC = (1 - c1) ^ 2 + (1 - c2) ^ 2) :
    AA + 2 * BB + CC = 2 := by
  subst eCC eBB eAA
  ring

/-- For reading errors +w and −w with w > 0 and w ≠ 1, half the difference between the corresponding values w/(1 + w) and −w/(1 − w) of η equals w/(1 − w²). -/
theorem half_difference_of_reciprocal_rate_errors (w : ℝ) (hw : 0 < w) (hne : 1 - w ≠ 0) (hne1 : 1 - w ^ 2 ≠ 0) :
    (w / (1 + w) + w / (1 - w)) / 2 = w / (1 - w ^ 2) := by
  field_simp
  ring

end CalibratingTheIonNeutralSeriesLaw
